import Mathlib

/-!
# Capture of two particles by an attractive r⁻⁶ potential

Two structureless classical particles approach each other from infinity in the central potential −Cs/r⁶, where r is their separation and Cs > 0. En is the collision energy, that is, the kinetic energy of the relative motion at infinite separation. The impact parameter b is the distance at which the particles would pass if there were no force. The function g = r² + Cs/(En·r⁴) has the dimension of an area.

A pair is captured if it moves inward without a turning point down to arbitrarily small r. Reaching a fixed separation r_c > 0 is a weaker requirement when En is greater than 2Cs/r_c⁶. For these energies, u = (2Cs/(En·r_c⁶))^(1/3) lies between 0 and 1. The cross section is then πr_c²(1 + u³/2) for reaching r_c and (3/2)πr_c²u for capture.
-/

open Real

namespace CaptureOfTwoParticlesByAn

/-- The radial kinetic energy En − En·b²/r² + Cs/r⁶ equals En/r² times the difference g − b². -/
theorem radial_kinetic_energy_eq_factor_mul_g_sub_b_sq (r b En Cs g : ℝ) (hr : 0 < r) (hb : 0 < b) (hEn : 0 < En) (hCs : 0 < Cs)
    (eg : g = r ^ 2 + Cs / (En * r ^ 4)) :
    En - En * b ^ 2 / r ^ 2 + Cs / r ^ 6 = En / r ^ 2 * (g - b ^ 2) := by
  subst eg
  field_simp
  ring

/-- The cross section for reaching r_c minus the one for capture, in units of πr_c², is 1 + u³/2 − 3u/2. This difference equals (1 − u)²(u + 2)/2. -/
theorem reach_sub_capture_cross_section_factored (u : ℝ) (hu : 0 < u) :
    1 + u ^ 3 / 2 - 3 * u / 2 = (1 - u) ^ 2 * (u + 2) / 2 := by
  ring

end CaptureOfTwoParticlesByAn
